import Mathlib

/-!
# Closure of holes and slots by a subliming salt layer

A vapour converts the oxide walls of a round hole or a slot into a solid salt, which expands only into the opening and sublimes while it grows. The sublimed vapour leaves without redepositing. One volume of consumed oxide yields 1 + be volumes of salt. The ratio sx is the speed at which sublimation alone would move the salt surface back, divided by the speed at which the oxide wall recedes; it is taken as constant. The slot has initial width w, and its consumption is the depth of oxide consumed on each wall. In the round hole, u is the radius of the free salt surface divided by the radius at which the remaining oxide begins. To first order in sx, sublimation adds sx times the integral of u²/(u² + be)² from u = 0 to 1 to the logarithm of the oxide radius at closure.
-/

open Real

namespace ClosureOfHolesAndSlotsBy

/-- For the round hole, the integrand u²/(u² + be)² of the first-order sublimation term is the derivative of arctan(u/√be)/(2√be) − u/(2(u² + be)) with respect to u. -/
theorem hole_sublimation_integrand_antiderivative (u be : ℝ) (hu : 0 < u) (hbe : 0 < be) :
    deriv (fun u ↦ arctan (u / √be) / (2 * √be) - u / (2 * (u ^ 2 + be))) u = u ^ 2 / (u ^ 2 + be) ^ 2 := by
  have hder : HasDerivAt (fun u ↦ arctan (u / √be) / (2 * √be) - u / (2 * (u ^ 2 + be))) _ u :=
    (((hasDerivAt_id' _).div_const (√be)).arctan.div_const (2 * √be)).fun_sub ((hasDerivAt_id' _).fun_div ((((hasDerivAt_id' _).fun_pow 2).add_const be).const_mul 2) (by positivity))
  rw [hder.deriv]
  field_simp
  rw [Real.sq_sqrt (by positivity)]
  ring

/-- At the consumption w/(2(be − sx)), the remaining salt layers on the two walls of the slot are together as thick as the distance between the receded oxide walls. -/
theorem slot_closure_consumption_satisfies_closure_condition (be sx w : ℝ) (hbe : 0 < be) (hsx : 0 < sx) (hw : 0 < w) (hne : 2 * (be - sx) ≠ 0) :
    2 * (1 + be - sx) * (w / (2 * (be - sx))) = w + 2 * (w / (2 * (be - sx))) := by
  grind

/-- The derivative of the slot's closure consumption w/(2(be − sx)) with respect to the speed ratio sx, taken at sx = 0, is w/(2be²). -/
theorem slot_closure_consumption_deriv_at_zero_sublimation (be w : ℝ) (hbe : 0 < be) (hw : 0 < w) (hne : 2 * (be - 0) ≠ 0) :
    deriv (fun sx ↦ w / (2 * (be - sx))) 0 = w / (2 * be ^ 2) := by
  have hder : HasDerivAt (fun sx ↦ w / (2 * (be - sx))) _ 0 :=
    (hasDerivAt_const _ w).fun_div (((hasDerivAt_id' _).const_sub be).const_mul 2) (by positivity)
  rw [hder.deriv]
  ring

end ClosureOfHolesAndSlotsBy
